import Mathlib

/-!
# Total vapour pressure over a dissociating monochalcogenide

A solid MX of fixed composition and unit activity is the sole condensed phase, in equilibrium with an ideal vapour of M and X₂ at fixed temperature. The reaction is MX(s) = M(g) + ½ X₂(g). All pressures are divided by the standard pressure of 1 bar, and the total pressure is the sum of the two partial pressures.

In the first theorem, x is the partial pressure of X₂ and ks is the equilibrium constant, the partial pressure of M times the square root of that of X₂. The partial pressure of M is therefore ks/√x. In the second theorem, a is the partial pressure of M and b that of X₂, so a²·b is the square of the equilibrium constant.
-/

open Real

namespace TotalVapourPressureOverADissociating

/-- Along the equilibrium curve, the derivative of the total pressure with respect to the X₂ pressure is twice the X₂ pressure minus the M pressure, divided by twice the X₂ pressure. -/
theorem deriv_total_pressure_along_equilibrium_curve (x ks : ℝ) (hx : 0 < x) (hks : 0 < ks) :
    deriv (fun x ↦ ks / √x + x) x = (2 * x - ks / √x) / (2 * x) := by
  have hder : HasDerivAt (fun x ↦ ks / √x + x) _ x :=
    ((hasDerivAt_const _ ks).fun_div ((hasDerivAt_id' _).sqrt (by positivity)) (by positivity)).fun_add (hasDerivAt_id' _)
  rw [hder.deriv]
  grind

/-- The cube of the total pressure equals 27/4 times the squared M pressure times the X₂ pressure, plus a second term. This term is the square of the X₂ pressure minus half the M pressure, multiplied by the sum of four times the M pressure and the X₂ pressure. -/
theorem total_pressure_cubed_decomposition (a b : ℝ) (ha : 0 < a) (hb : 0 < b) :
    (a + b) ^ 3 = 27 * a ^ 2 * b / 4 + (b - a / 2) ^ 2 * (4 * a + b) := by
  ring

end TotalVapourPressureOverADissociating
